import Mathlib

/-!
# Charging of a dielectric by ions at constant electrode voltage

A planar, nonconducting dielectric of capacitance cs per area receives singly charged ions at constant current density js. It covers an electrode held at the constant voltage uel during the flat part of a pulsed bias; t is the time since that part began. The plasma potential is zero and the surface lies at −V, where V is the sheath voltage. The surface charge per area is −cs·(V + uel). Including a constant sheath capacitance csh per area adds −csh·V, up to a constant. In the time derivatives, vs is the initial value of V.

In the derivative with respect to vs, vs is the variable voltage across a static, collisionless, electron-free sheath with zero ion speed and field at its edge. Child's law gives its thickness s = √(4·ep·√(2·qs·vs/ms)·vs/(9·js)), with ep the vacuum permittivity, qs the elementary charge and ms the ion mass. All quantities are positive.
-/

open Real

namespace ChargingOfADielectricByIons

/-- With the electrode voltage constant and the sheath charge omitted, a sheath voltage falling as V = vs − js·t/cs makes the surface charge per area, −cs·(V + uel), grow at a rate equal to the ion current density js. -/
theorem linear_voltage_fall_gives_charging_rate_eq_ion_current (t js cs vs uel : ℝ) (ht : 0 < t) (hjs : 0 < js) (hcs : 0 < cs) (hvs : 0 < vs)
    (huel : 0 < uel) :
    deriv (fun t ↦ (-cs) * (vs - js * t / cs + uel)) t = js := by
  have hder : HasDerivAt (fun t ↦ (-cs) * (vs - js * t / cs + uel)) _ t :=
    (((((hasDerivAt_id' _).const_mul js).div_const cs).const_sub vs).add_const uel).const_mul (-cs)
  rw [hder.deriv]
  field_simp

/-- At fixed current density js, the derivative of the sheath charge per area, 4·ep·vs/(3·s), with respect to the sheath voltage vs is ep/(3·s), where the thickness s depends on vs through Child's law. -/
theorem child_sheath_differential_capacitance (js qs vs ms ep : ℝ) (hjs : 0 < js) (hqs : 0 < qs) (hvs : 0 < vs) (hms : 0 < ms)
    (hep : 0 < ep) :
    deriv (fun vs ↦ 4 * ep * vs / (3 * √(4 * ep * √(2 * qs * vs / ms) * vs / (9 * js)))) vs = ep / (3 * √(4 * ep * √(2 * qs * vs / ms) * vs / (9 * js))) := by
  have hder : HasDerivAt (fun vs ↦ 4 * ep * vs / (3 * √(4 * ep * √(2 * qs * vs / ms) * vs / (9 * js)))) _ vs :=
    ((hasDerivAt_id' _).const_mul (4 * ep)).fun_div (((((((((hasDerivAt_id' _).const_mul (2 * qs)).div_const ms).sqrt (by positivity)).const_mul (4 * ep)).fun_mul (hasDerivAt_id' _)).div_const (9 * js)).sqrt (by positivity)).const_mul 3) (by positivity)
  rw [hder.deriv]
  grind

/-- With the electrode voltage and the sheath capacitance csh constant, a sheath voltage falling as V = vs − js·t/(cs + csh) makes the surface charge per area, −cs·(V + uel) − csh·V, grow at a rate equal to the ion current density js. -/
theorem charging_rate_eq_ion_current_with_sheath_capacitance (t js cs csh vs uel : ℝ) (ht : 0 < t) (hjs : 0 < js) (hcs : 0 < cs) (hcsh : 0 < csh)
    (hvs : 0 < vs) (huel : 0 < uel) :
    deriv (fun t ↦ (-cs) * (vs - js * t / (cs + csh) + uel) - csh * (vs - js * t / (cs + csh))) t = js := by
  have hder : HasDerivAt (fun t ↦ (-cs) * (vs - js * t / (cs + csh) + uel) - csh * (vs - js * t / (cs + csh))) _ t :=
    ((((((hasDerivAt_id' _).const_mul js).div_const (cs + csh)).const_sub vs).add_const uel).const_mul (-cs)).fun_sub (((((hasDerivAt_id' _).const_mul js).div_const (cs + csh)).const_sub vs).const_mul csh)
  rw [hder.deriv]
  field_simp
  ring

end ChargingOfADielectricByIons
